import Mathlib

/-!
# Maximum entropy inversion of flux correlations with separated dividing surfaces

A rate can be inferred from a flux correlation function by finding the spectrum S(ω) that maximises the entropy ∫₀^∞ [S − D − S ln(S/D)] dω under data constraints, where D(ω) is a default model. In the first theorem, x is S(ω) and q is D(ω) at one frequency; both are positive.

For a free atom of mass m in one dimension at temperature T, with the two flux dividing surfaces a distance d apart, the symmetrised flux correlation function is taken as given:

C_d(t) = (k_B T/h)(1/a)(1+y²)^(−3/2) [1 + 2εy²/(1+y²)] exp[−ε/(1+y²)].

Here a = ħ/(2k_B T), y = t/a and ε = 2m k_B T d²/ħ². In the second theorem, ep is ε, and the left side is C_d at y = 0 in units of k_B T/(ha), its zero-time value for coincident surfaces.
-/

open Real

namespace MaximumEntropyInversionOfFluxCorrelations

/-- For positive S and D, the derivative of the entropy integrand S − D − S ln(S/D) with respect to S, at fixed D, is −ln(S/D). -/
theorem entropy_integrand_derivative_eq_neg_log_ratio (x q : ℝ) (hx : 0 < x) (hq : 0 < q) :
    deriv (fun x ↦ x - q - x * log (x / q)) x = -log (x / q) := by
  have hder : HasDerivAt (fun x ↦ x - q - x * log (x / q)) _ x :=
    ((hasDerivAt_id' _).sub_const q).fun_sub ((hasDerivAt_id' _).fun_mul (((hasDerivAt_id' _).div_const q).log (by positivity)))
  rw [hder.deriv]
  field_simp
  ring

/-- For separated surfaces (ε > 0), the free-atom expression for the flux correlation function, in units of k_B T/(ha), equals e^(−ε) at time zero. -/
theorem scaled_flux_correlation_at_time_zero_eq_exp_neg_epsilon (ep : ℝ) (hep : 0 < ep) (hne : (√(1 + 0 ^ 2)) ^ 3 ≠ 0) (hne1 : 1 + 0 ^ 2 ≠ 0) :
    1 / (√(1 + 0 ^ 2)) ^ 3 * (1 + 2 * ep * 0 ^ 2 / (1 + 0 ^ 2)) * exp ((-ep) / (1 + 0 ^ 2)) = exp (-ep) := by
  ring

end MaximumEntropyInversionOfFluxCorrelations
